import Mathlib

/-!
# Drain turn-on voltage of a floating-gate transistor

An n-channel floating-gate transistor has its source, body and control gate grounded, and a drain voltage turns it on. The charge on the floating gate is constant. The floating gate couples to control gate, drain, source and body through the constant capacitances a, d, s and b, with sum ctot. Its potential is its net charge plus d times the drain voltage, divided by ctot.

w is the floating-gate potential at the onset of inversion, taken at zero drain voltage. t is the control-gate voltage that brings the floating gate to w, measured at zero drain voltage or, where r appears, at drain voltage r. qlin is the net floating-gate charge that follows from t measured at zero drain voltage. With barrier lowering, the onset potential falls by sg times the drain voltage; otherwise it stays at w.
-/

open Real

namespace DrainTurnOnVoltageOfA

/-- With the control gate grounded, a drain voltage of a·t/d puts the floating gate exactly at the onset potential w. -/
theorem floating_gate_reaches_onset_at_drain_turn_on_voltage (a d s b w t ctot qlin : ℝ) (ha : 0 < a) (hd : 0 < d) (hs : 0 < s) (hb : 0 < b)
    (hw : 0 < w) (ht : 0 < t) (ectot : ctot = a + d + s + b)
    (eqlin : qlin = ctot * w - a * t) :
    (qlin + d * (a * t / d)) / ctot = w := by
  subst eqlin ectot
  field_simp
  ring

/-- If the control-gate threshold t was measured at drain voltage r, a drain voltage of r + a·t/d puts the floating gate at the onset potential w when the control gate is grounded. -/
theorem floating_gate_reaches_onset_for_threshold_read_at_drain_bias (a d s b w t r ctot : ℝ) (ha : 0 < a) (hd : 0 < d) (hs : 0 < s) (hb : 0 < b) (hw : 0 < w)
    (ht : 0 < t) (hr : 0 < r) (ectot : ctot = a + d + s + b) :
    (ctot * w - a * t - d * r + d * (r + a * t / d)) / ctot = w := by
  subst ectot
  field_simp
  ring

/-- With the control gate grounded, a drain voltage of a·t/(d + sg·ctot) puts the floating gate at w minus sg times that drain voltage, which is the onset potential reduced by barrier lowering. -/
theorem floating_gate_reaches_lowered_onset_with_barrier_lowering (a d s b w t sg ctot qlin : ℝ) (ha : 0 < a) (hd : 0 < d) (hs : 0 < s) (hb : 0 < b)
    (hw : 0 < w) (ht : 0 < t) (hsg : 0 < sg) (ectot : ctot = a + d + s + b)
    (eqlin : qlin = ctot * w - a * t) :
    (qlin + d * (a * t / (d + sg * ctot))) / ctot = w - sg * a * t / (d + sg * ctot) := by
  subst eqlin ectot
  field_simp
  ring

end DrainTurnOnVoltageOfA
